import Mathlib

/-!
# Low-temperature anisotropy of induced Pt moments at a Co/Pt(111) interface

At a Co/Pt(111) interface, the moment of a Pt site is induced linearly and with equal weights by q neighbouring Co sites. The Pt anisotropy energy is quadratic in this moment and is taken to first order. The Co moments are independent classical unit vectors in a mean field, and x is the molecular-field energy of one Co vector divided by k_B T. Their reduced magnetisation is m = coth x − 1/x. At low temperature coth x is replaced by 1, which drops exponentially small terms, so m appears as 1 − 1/x and its derivative with respect to x as 1/x². The reduced anisotropy is K(T)/K(0), the anisotropy constant per Pt site divided by its value at zero temperature.
-/

open Real

namespace LowTemperatureAnisotropyOfInducedPt

/-- With m = 1 − 1/x, the low-temperature average of the second Legendre polynomial for one Co vector, 1 − 3m/x, exceeds m³ by 1/x³. -/
theorem p2_average_sub_magnetisation_cubed (x : ℝ) (hx : 0 < x) :
    1 - 3 * (1 - 1 / x) / x - (1 - 1 / x) ^ 3 = 1 / x ^ 3 := by
  ring

/-- With m = 1 − 1/x, the low-temperature reduced anisotropy, written as m² plus 1/q times the longitudinal minus the transverse variance of one Co vector, equals (1 − 1/q) m² + m³/q plus the remainder 1/(q x³). -/
theorem reduced_anisotropy_eq_power_law_add_remainder (x q : ℝ) (hx : 0 < x) (hq : 0 < q) :
    (1 - 1 / x) ^ 2 + (1 / x ^ 2 - (1 - 1 / x) / x) / q = (1 - 1 / q) * (1 - 1 / x) ^ 2 + (1 - 1 / x) ^ 3 / q + 1 / (q * x ^ 3) := by
  ring

end LowTemperatureAnisotropyOfInducedPt
